import Mathlib

/-!
# Suppressor coverage on growing copper: identities for fixed and diffusion-limited supply

Suppressor covers a fraction q of a growing copper surface. It adsorbs and is buried: dq/dt = kC(1−q) − Bvq, with growth speed v = f·[v₀(1−q) + v₁q]. Here C is its surface concentration, k and B are positive constants, f > 0 increases with overpotential, and r = v₁/v₀ with v₀ > v₁ > 0.

In the first theorem C is fixed, a = Bv₀f/(kC) and S = √((1−a)² + 4ar). The steady speed has slope dv/da = (kC/(2B))·(1 + (a−1+2r)/S).

In the second, suppressor with diffusivity D and bulk concentration C_b diffuses steadily across a layer of thickness δ, so C = C_b/(1 + kap·(1−q)). Here kap = Nkδ/D, with N the moles per area at full coverage. In this theorem a = Bv₀f/(kC_b), and H = (1−q)/(q·[1−(1−r)q]·[1 + kap·(1−q)]).
-/

open Real

namespace SuppressorCoverageOnGrowingCopperIdentities

/-- For positive a and r, the square of S exceeds or falls short of the square of a − 1 + 2r according to S² − (a − 1 + 2r)² = 4r(1 − r). These are the denominator and numerator of the fraction in the slope dv/da at fixed surface concentration. -/
theorem difference_of_squares_in_growth_speed_slope (a r S : ℝ) (ha : 0 < a) (hr : 0 < r) (eS : S = √((1 - a) ^ 2 + 4 * a * r)) :
    S ^ 2 - (a - 1 + 2 * r) ^ 2 = 4 * r * (1 - r) := by
  subst eS
  rw [Real.sq_sqrt (by positivity)]
  ring

/-- With a diffusion layer, the adsorption rate minus the burial rate, both divided by kC_b, equals q·[1 − (1 − r)q]·(H − a). This holds for positive a, kap, q and r when the denominator of H is nonzero. -/
theorem coverage_rate_factorization_with_diffusion_layer (a kap q r H : ℝ) (ha : 0 < a) (hkap : 0 < kap) (hq : 0 < q) (hr : 0 < r)
    (hne : q * (1 - (1 - r) * q) * (1 + kap * (1 - q)) ≠ 0) (hne1 : 1 + kap * (1 - q) ≠ 0)
    (eH : H = (1 - q) / (q * (1 - (1 - r) * q) * (1 + kap * (1 - q)))) :
    (1 - q) / (1 + kap * (1 - q)) - a * q * (1 - (1 - r) * q) = q * (1 - (1 - r) * q) * (H - a) := by
  subst eH
  grind

end SuppressorCoverageOnGrowingCopperIdentities
